import Mathlib

/-!
# The one-dimensional two-electron delta atom with exact exchange

Two electrons on a line are attracted to a fixed nucleus of charge z by −z δ(x) and repel each other by δ(x₁ − x₂), in atomic units. Hartree and exchange energies are kept and correlation is neglected; nu and nd are the spin-up and spin-down densities at a point. Both electrons occupy one orbital with opposite spins.

The following results, for z > 1/2, are taken as given. At position x > 0 the orbital is φ(x) = k / sinh(kx + s), where k is its asymptotic decay rate and s a positive dimensionless offset. Its eigenvalue is ε = −(z − 1/2)²/2, and the repulsion energy (Hartree plus exchange) is U = z/2 − 1/6. The total energy is E = 2ε − U. The one-electron ion has energy −z²/2. The trial orbital √ζ exp(−ζ|x|) gives the total energy ζ² − 2zζ + ζ/2.
-/

open Real

namespace TheOneDimensionalTwoElectronDelta

/-- For positive spin densities, the Hartree energy density (nu + nd)²/2 and the exchange energy density −(nu² + nd²)/2 of the contact repulsion add up to nu · nd. -/
theorem hartree_plus_exchange_density_eq_spin_density_product (nu nd : ℝ) (hnu : 0 < nu) (hnd : 0 < nd) :
    (nu + nd) ^ 2 / 2 - (nu ^ 2 + nd ^ 2) / 2 = nu * nd := by
  ring

/-- For positive x, k and s, the local decay rate −φ′/φ of the orbital φ(x) = k / sinh(kx + s) equals k coth(kx + s). -/
theorem orbital_local_decay_rate_eq_k_coth (x k s : ℝ) (hx : 0 < x) (hk : 0 < k) (hs : 0 < s) :
    (-deriv (fun x ↦ k / sinh (k * x + s)) x) / (k / sinh (k * x + s)) = k * cosh (k * x + s) / sinh (k * x + s) := by
  have hder : HasDerivAt (fun x ↦ k / sinh (k * x + s)) _ x :=
    (hasDerivAt_const _ k).fun_div (((hasDerivAt_id' _).const_mul k).add_const s).sinh (by positivity)
  rw [hder.deriv]
  field_simp
  ring

/-- Twice the eigenvalue, −(z − 1/2)², minus the repulsion energy z/2 − 1/6 gives the total energy E = −z² + z/2 − 1/12. -/
theorem total_energy_from_eigenvalue_and_repulsion (z : ℝ) (hz : 0 < z) :
    (-(z - 1 / 2) ^ 2) - (z / 2 - 1 / 6) = (-z ^ 2) + z / 2 - 1 / 12 := by
  ring

/-- At ζ = z − 1/4, the energy ζ² − 2zζ + ζ/2 of the exponential trial orbital lies 1/48 hartree above E = −z² + z/2 − 1/12, independently of z. -/
theorem exponential_trial_energy_exceeds_total_energy_by_one_48th (z : ℝ) (hz : 0 < z) :
    (z - 1 / 4) ^ 2 - 2 * z * (z - 1 / 4) + (z - 1 / 4) / 2 - ((-z ^ 2) + z / 2 - 1 / 12) = 1 / 48 := by
  ring

/-- The exact-exchange ionisation energy, the ion's energy −z²/2 minus E = −z² + z/2 − 1/12, equals (z − 1/2)²/2 − 1/24, that is, −ε − 1/24. -/
theorem ionisation_energy_eq_neg_eigenvalue_minus_one_24th (z : ℝ) (hz : 0 < z) :
    (-z ^ 2) / 2 - ((-z ^ 2) + z / 2 - 1 / 12) = (z - 1 / 2) ^ 2 / 2 - 1 / 24 := by
  ring

end TheOneDimensionalTwoElectronDelta
